import Mathlib

/-!
# Thickness loss of a curing film bonded to a rigid wafer: identities for the elastic moduli

A resist film bonded to a rigid wafer shrinks on curing but cannot contract in the wafer's plane; its upper surface is free. The film is a uniform, isotropic, linear elastic solid at small strain. Here s is the volumetric cure shrinkage (positive for shrinkage), f the fractional thickness loss, K the bulk modulus, G the shear modulus and M = K + 4G/3 the longitudinal modulus. For a uniform vertical strain −f, the stored energy per unit reference volume is taken to be (K/2)(s − f)² + 2Gf²/3, a volume term plus a shape term. Equilibrium minimises this energy, at f = Ks/M.

Ey is Young's modulus and nu is Poisson's ratio. KE and GE are the bulk and shear moduli expressed through them; the relations KE = Ey/(3(1 − 2nu)) and GE = Ey/(2(1 + nu)) enter as hypotheses.
-/

open Real

namespace ThicknessLossOfACuringFilm

/-- For positive s, f, K and G, the stored energy density (K/2)(s − f)² + 2Gf²/3 equals (M/2)(f − Ks/M)² plus the term 2KGs²/(3M), which does not depend on f. -/
theorem stored_energy_completed_square (s K G f M : ℝ) (hs : 0 < s) (hK : 0 < K) (hG : 0 < G) (hf : 0 < f)
    (eM : M = K + 4 * G / 3) :
    K / 2 * (s - f) ^ 2 + 2 * G * f ^ 2 / 3 = M / 2 * (f - K * s / M) ^ 2 + 2 * K * G * s ^ 2 / (3 * M) := by
  subst eM
  field_simp
  ring

/-- For positive Young's modulus and positive Poisson's ratio other than 1/2, the longitudinal modulus KE + 4GE/3 equals Ey(1 − nu)/((1 + nu)(1 − 2nu)). -/
theorem longitudinal_modulus_from_young_and_poisson (Ey nu GE KE : ℝ) (hEy : 0 < Ey) (hnu : 0 < nu) (hne : 3 * (1 - 2 * nu) ≠ 0)
    (hne1 : (1 + nu) * (1 - 2 * nu) ≠ 0) (eGE : GE = Ey / (2 * (1 + nu)))
    (eKE : KE = Ey / (3 * (1 - 2 * nu))) :
    KE + 4 * GE / 3 = Ey * (1 - nu) / ((1 + nu) * (1 - 2 * nu)) := by
  subst eKE eGE
  grind

/-- For positive bulk and shear moduli, the ratio K/M of the bulk to the longitudinal modulus falls short of 1 by 4G/(3M). -/
theorem one_sub_bulk_to_longitudinal_modulus_ratio (K G M : ℝ) (hK : 0 < K) (hG : 0 < G) (eM : M = K + 4 * G / 3) :
    1 - K / M = 4 * G / (3 * M) := by
  subst eM
  field_simp
  ring

/-- For positive Young's modulus and positive Poisson's ratio other than 1/2, the ratio GE/KE of the shear to the bulk modulus equals 3(1 − 2nu)/(2(1 + nu)). -/
theorem shear_to_bulk_modulus_ratio_from_poisson (Ey nu GE KE : ℝ) (hEy : 0 < Ey) (hnu : 0 < nu) (hne : 3 * (1 - 2 * nu) ≠ 0)
    (hne1 : KE ≠ 0) (eGE : GE = Ey / (2 * (1 + nu))) (eKE : KE = Ey / (3 * (1 - 2 * nu))) :
    GE / KE = 3 * (1 - 2 * nu) / (2 * (1 + nu)) := by
  subst eKE eGE
  field_simp

end ThicknessLossOfACuringFilm
